import Mathlib

/-!
# A superconducting lasso in a magnetic flux: the arm's free end and the first correction to the uniform estimate

A superconducting lasso is a loop of circumference Cr joined to an arm of length La with an insulated free end; both are one-dimensional wires of equal cross-section. The flux Φ through the loop gives the phase p = 2πΦ/Φ₀, with Φ₀ = h/2e. In linearized Ginzburg–Landau theory, k = 1/ξ(T) is the inverse coherence length, and k² at the transition is proportional to the depression of the critical temperature. On the arm, at distance s from the node, the order parameter divided by its node value is cos(k(La − s))/cos(k·La). Matching at the node gives the phase boundary cos p = cos(k·Cr) − ½ sin(k·Cr) tan(k·La). A uniform order parameter gives the estimate k₀² = p²/(Cr(Cr + La)). The relative correction dsym is defined by k² = k₀²(1 − dsym) and taken to leading order in p.
-/

open Real

namespace ASuperconductingLassoInAMagnetic

/-- For positive k and La with cos(k·La) ≠ 0, the arm's order-parameter profile cos(k(La − s))/cos(k·La) has zero derivative with respect to s at the free end s = La. -/
theorem arm_profile_derivative_vanishes_at_free_end (k La : ℝ) (hk : 0 < k) (hLa : 0 < La) (hne : cos (k * La) ≠ 0) :
    deriv (fun s ↦ cos (k * (La - s)) / cos (k * La)) La = 0 := by
  have hder : HasDerivAt (fun s ↦ cos (k * (La - s)) / cos (k * La)) _ La :=
    (((hasDerivAt_id' _).const_sub La).const_mul k).cos.div_const (cos (k * La))
  rw [hder.deriv]
  norm_num

/-- For positive Cr, La and p, the correction dsym = p²La²(Cr + 4La)/(12Cr(Cr + La)²) satisfies dsym·p²/2 = (p⁴/24)[1 − (Cr⁴ + 2Cr³La − 4Cr·La³)/(Cr²(Cr + La)²)], the equation for the p⁴ terms of the expanded phase boundary. -/
theorem first_correction_satisfies_fourth_order_equation (Cr La p dsym : ℝ) (hCr : 0 < Cr) (hLa : 0 < La) (hp : 0 < p)
    (edsym : dsym = p ^ 2 * La ^ 2 * (Cr + 4 * La) / (12 * Cr * (Cr + La) ^ 2)) :
    dsym * p ^ 2 / 2 = p ^ 4 / 24 * (1 - (Cr ^ 4 + 2 * Cr ^ 3 * La - 4 * Cr * La ^ 3) / (Cr ^ 2 * (Cr + La) ^ 2)) := by
  subst edsym
  field_simp
  ring

end ASuperconductingLassoInAMagnetic
